import Mathlib

/-!
# Silicon undercut by XeF₂ in a slit

XeF₂ vapour, dilute in a carrier gas, diffuses through a slit between two unreactive surfaces and etches the silicon at its far end by Si + 2 XeF₂ → SiF₄ + 2 Xe. The gas is taken to have, at each instant, the steady profile for the current slit length, and there is no bulk flow.

D is the constant diffusion coefficient of XeF₂, n0 its number density held at the inlet, and ns its number density at the silicon front. L is the distance from the inlet to the front. The front consumes k · ns molecules of XeF₂ per unit area and time, so k is a velocity. N is the number of silicon atoms per unit volume of the solid. t is the time since the etch began with the front at the inlet, and Lt is the distance from the inlet to the front at time t.
-/

open Real

namespace SiliconUndercutByXefInA

/-- If the gas density at the front is n0/(1 + kL/D), the diffusive flux D(n0 − ns)/L through the slit equals D n0/(L + D/k). -/
theorem diffusive_flux_eq_of_front_density (D k L n0 ns : ℝ) (hD : 0 < D) (hk : 0 < k) (hL : 0 < L) (hn0 : 0 < n0)
    (ens : ns = n0 / (1 + k * L / D)) :
    D * (n0 - ns) / L = D * n0 / (L + D / k) := by
  subst ens
  field_simp
  ring

/-- For the same gas density at the front, the XeF₂ consumption k ns per unit area and time also equals D n0/(L + D/k). -/
theorem front_consumption_eq_of_front_density (D k L n0 ns : ℝ) (hD : 0 < D) (hk : 0 < k) (hL : 0 < L) (hn0 : 0 < n0)
    (ens : ns = n0 / (1 + k * L / D)) :
    k * ns = D * n0 / (L + D / k) := by
  subst ens
  field_simp
  ring

/-- If the undercut follows −D/k + √((D/k)² + D n0 t/N), its time derivative at any t > 0 is D n0/(2N(Lt + D/k)), where Lt is the undercut at that time. -/
theorem deriv_undercut_eq_front_speed (D k N n0 t Lt : ℝ) (hD : 0 < D) (hk : 0 < k) (hN : 0 < N) (hn0 : 0 < n0) (ht : 0 < t)
    (hne : 2 * N * (Lt + D / k) ≠ 0) (eLt : Lt = (-D) / k + √((D / k) ^ 2 + D * n0 * t / N)) :
    deriv (fun t ↦ (-D) / k + √((D / k) ^ 2 + D * n0 * t / N)) t = D * n0 / (2 * N * (Lt + D / k)) := by
  subst eLt
  have hder : HasDerivAt (fun t ↦ (-D) / k + √((D / k) ^ 2 + D * n0 * t / N)) _ t :=
    (((((hasDerivAt_id' _).const_mul (D * n0)).div_const N).const_add ((D / k) ^ 2)).sqrt (by positivity)).const_add ((-D) / k)
  rw [hder.deriv]
  ring

end SiliconUndercutByXefInA
